import Mathlib

/-!
# Screened Raman response of two pair levels

Two pair levels j = 1, 2, each comprising the states k↑ and −k↓, have density responses λⱼ and couple to light through real Raman vertices γⱼ. Define χ_γγ = Σ γⱼ²λⱼ, χ_γ1 = Σ γⱼλⱼ and χ₁₁ = Σ λⱼ. The Coulomb interaction V is treated as a self-consistent potential. In the long-wavelength limit V → ∞, the screened Raman response is χ_sc = χ_γγ − χ_γ1²/χ₁₁; this expression is taken as given.

In the theorems, la and lb are λ₁ and λ₂, taken to be real and positive, and ga and gb are γ₁ and γ₂. When the levels share a vertex, ga stands for both vertices. When they share a density response, la stands for both responses, so that χ₁₁ = 2·la.
-/

open Real

namespace ScreenedRamanResponseOfTwoPair

/-- For two levels with positive density responses la and lb and the same Raman vertex ga, the screened Raman response is zero. -/
theorem screened_response_vanishes_for_equal_vertices (la lb ga : ℝ) (hla : 0 < la) (hlb : 0 < lb) :
    ga ^ 2 * la + ga ^ 2 * lb - (ga * la + ga * lb) ^ 2 / (la + lb) = 0 := by
  field_simp
  ring

/-- For two levels with the same positive density response la, the screened Raman response equals the total density response 2·la times (ga − gb)²/4, the variance of the two vertices. -/
theorem screened_response_for_equal_level_responses (la ga gb : ℝ) (hla : 0 < la) :
    ga ^ 2 * la + gb ^ 2 * la - (ga * la + gb * la) ^ 2 / (la + la) = 2 * la * (ga - gb) ^ 2 / 4 := by
  field_simp
  ring

end ScreenedRamanResponseOfTwoPair
